import Mathlib

/-!
# Fowler–Nordheim hole injection from silicon into silicon nitride: prefactor and field sensitivity

Holes tunnel from silicon into silicon nitride through a triangular barrier. The silicon has one isotropic parabolic hole band at zero temperature. Energy and the wave vector parallel to the interface are conserved, and the transmission has WKB form with prefactor one. Its exponent is expanded to first order in the forward energy below the hole Fermi level, and the Fermi energy is taken as many times the resulting decay energy q·hb·f/(2√(2·mo·ph)).

Here q is the elementary charge, hb the reduced Planck constant, and f the magnitude of the field in the nitride. mS is the hole mass in silicon, also used for parallel motion in the nitride, and mo is the hole mass in the nitride for motion normal to the interface. ph is the barrier height at the interface, measured from the hole Fermi level, and Bs = 4√(2·mo)·ph^(3/2)/(3·q·hb).
-/

open Real

namespace FowlerNordheimHoleInjectionFromSilicon

/-- The supply factor q·mS/(2π²·hb³) times the square of the decay energy equals q³·mS·f²/(16π²·hb·mo·ph), the factor in front of the exponential in the Fowler–Nordheim current density. -/
theorem supply_factor_mul_decay_energy_sq_eq_fowler_nordheim_prefactor (q hb mS mo ph f : ℝ) (hq : 0 < q) (hhb : 0 < hb) (hmS : 0 < mS) (hmo : 0 < mo)
    (hph : 0 < ph) (hf : 0 < f) :
    q * mS / (2 * π ^ 2 * hb ^ 3) * (q * hb * f / (2 * √(2 * mo * ph))) ^ 2 = q ^ 3 * mS * f ^ 2 / (16 * π ^ 2 * hb * mo * ph) := by
  field_simp
  rw [Real.sq_sqrt (by positivity)]
  ring

/-- The field dependence f²·exp(−Bs/f) of the Fowler–Nordheim current density has the local power 2 + Bs/f, which is f times the derivative of its logarithm with respect to f. -/
theorem local_field_exponent_of_fowler_nordheim_field_dependence (f Bs : ℝ) (hf : 0 < f) (hBs : 0 < Bs) :
    f * deriv (fun f ↦ log (f ^ 2 * exp ((-Bs) / f))) f = 2 + Bs / f := by
  have hder : HasDerivAt (fun f ↦ log (f ^ 2 * exp ((-Bs) / f))) _ f :=
    (((hasDerivAt_id' _).fun_pow 2).fun_mul ((hasDerivAt_const _ (-Bs)).fun_div (hasDerivAt_id' _) (by positivity)).exp).log (by positivity)
  rw [hder.deriv]
  field_simp
  ring

end FowlerNordheimHoleInjectionFromSilicon
